import Mathlib

/-!
# An exponential comparison profile for indium at the surface of a growing InGaN/GaN superlattice

An InGaN well of indium fraction c₀ is covered, without diffusion, by a GaN cap of thickness xh. In the following hot stage a GaN barrier grows at constant speed xv, while indium diffuses by Fick's law with constant coefficient xD. The time since this stage began is xt, and xz is the height above the top of the well, so the surface lies at xz = xh + xv·xt. No indium enters or leaves during this stage, so the indium fraction c obeys xv·c + xD·∂c/∂xz = 0 at the surface. To bound the surface composition, c is compared with c₀·u, where u = exp(−xv·(xz − xv·xt)/xD). The theorems give two properties of u, with all variables taken positive.
-/

open Real

namespace AnExponentialComparisonProfileForIndium

/-- The profile u satisfies xD·∂u/∂xz = −xv·u at every positive height and time. This relation has the form of the boundary condition for a growing surface through which no indium passes. -/
theorem comparison_profile_satisfies_no_loss_relation (xz xt xD xv : ℝ) (hxz : 0 < xz) (hxt : 0 < xt) (hxD : 0 < xD) (hxv : 0 < xv) :
    xD * deriv (fun xz ↦ exp ((-xv) * (xz - xv * xt) / xD)) xz = (-xv) * exp ((-xv) * (xz - xv * xt) / xD) := by
  have hder : HasDerivAt (fun xz ↦ exp ((-xv) * (xz - xv * xt) / xD)) _ xz :=
    ((((hasDerivAt_id' _).sub_const (xv * xt)).const_mul (-xv)).div_const xD).exp
  rw [hder.deriv]
  field_simp

/-- At the moving surface xz = xh + xv·xt, the profile u has the value exp(−xv·xh/xD), independent of the time xt. -/
theorem comparison_profile_constant_at_moving_surface (xt xD xv xh : ℝ) (hxt : 0 < xt) (hxD : 0 < xD) (hxv : 0 < xv) (hxh : 0 < xh) :
    exp ((-xv) * (xh + xv * xt - xv * xt) / xD) = exp ((-xv) * xh / xD) := by
  ring

end AnExponentialComparisonProfileForIndium
